import Mathlib

/-!
# Second and third cluster coefficients of a quantum gas

In the Kahn–Uhlenbeck cluster expansion of a quantum gas at temperature T, Q1, Q2, Q3 are the partition functions of one, two and three particles in volume V. The second and third finite-volume cluster coefficients are (Q2 − Q1²/2)/Q1 and (Q3 − Q1·Q2 + Q1³/3)/Q1.

For free fermions with three one-particle states, w1, w2, w3 are the states' Boltzmann factors and e1, e2, e3 the one-, two- and three-particle partition functions.

In a two-component Fermi gas, only unlike pairs interact, through a weak potential u; y = γ/(k_B·T·V) > 0, with γ = ∫u d³r. One free component has one-, two- and three-particle partition functions q, q2s, q3s and finite-volume cluster coefficients b2, b3. The mixture has Q1 = 2q; Q2y and Q3y are its Q2 and Q3 to first order in y. The expressions for e1, e2, e3, q2s, q3s, Q2y, Q3y are hypotheses.
-/

open Real

namespace SecondAndThirdClusterCoefficientsOf

/-- The expression 6·Q3 − 3·(2·Q2)·Q1 + 2·Q1³, which stands for the integral of the three-particle cluster function, divided by 3! equals Q3 − Q1·Q2 + Q1³/3. -/
theorem third_cluster_combination_of_partition_functions (Q1 Q2 Q3 : ℝ) (hQ1 : 0 < Q1) (hQ2 : 0 < Q2) (hQ3 : 0 < Q3) :
    (6 * Q3 - 3 * (2 * Q2) * Q1 + 2 * Q1 ^ 3) / 6 = Q3 - Q1 * Q2 + Q1 ^ 3 / 3 := by
  ring

/-- For free fermions with three one-particle states, e2 − e1²/2 equals minus one half of the sum of the squared Boltzmann factors. -/
theorem three_state_free_fermions_second_cluster_combination (w1 w2 w3 e1 e2 : ℝ) (hw1 : 0 < w1) (hw2 : 0 < w2) (hw3 : 0 < w3)
    (ee1 : e1 = w1 + w2 + w3) (ee2 : e2 = w1 * w2 + w1 * w3 + w2 * w3) :
    e2 - e1 ^ 2 / 2 = (-(w1 ^ 2 + w2 ^ 2 + w3 ^ 2)) / 2 := by
  subst ee2 ee1
  ring

/-- For free fermions with three one-particle states, e3 − e1·e2 + e1³/3 equals one third of the sum of the cubed Boltzmann factors. -/
theorem three_state_free_fermions_third_cluster_combination (w1 w2 w3 e1 e2 e3 : ℝ) (hw1 : 0 < w1) (hw2 : 0 < w2) (hw3 : 0 < w3)
    (ee1 : e1 = w1 + w2 + w3) (ee2 : e2 = w1 * w2 + w1 * w3 + w2 * w3)
    (ee3 : e3 = w1 * w2 * w3) :
    e3 - e1 * e2 + e1 ^ 3 / 3 = (w1 ^ 3 + w2 ^ 3 + w3 ^ 3) / 3 := by
  subst ee3 ee2 ee1
  ring

/-- With the given first-order partition function Q2y, the second finite-volume cluster coefficient of the two-component Fermi gas is the free value b2 minus y·q/2. -/
theorem two_component_second_cluster_coefficient_first_order (y q b2 q2s Q2y : ℝ) (hy : 0 < y) (hq : 0 < q) (eq2s : q2s = q ^ 2 / 2 + q * b2)
    (eQ2y : Q2y = q ^ 2 + 2 * q2s - y * q ^ 2) :
    (Q2y - (2 * q) ^ 2 / 2) / (2 * q) = b2 - y * q / 2 := by
  subst eQ2y eq2s
  field_simp
  ring

/-- With the given first-order partition functions Q2y and Q3y, the third finite-volume cluster coefficient of the two-component Fermi gas is the free value b3 minus 2·y·q·b2. -/
theorem two_component_third_cluster_coefficient_first_order (y q b2 b3 q2s Q2y q3s Q3y : ℝ) (hy : 0 < y) (hq : 0 < q)
    (eq2s : q2s = q ^ 2 / 2 + q * b2) (eQ2y : Q2y = q ^ 2 + 2 * q2s - y * q ^ 2)
    (eq3s : q3s = q * b3 + q ^ 2 * b2 + q ^ 3 / 6)
    (eQ3y : Q3y = 2 * q3s + 2 * q * q2s - 4 * y * q * q2s) :
    (Q3y - 2 * q * Q2y + (2 * q) ^ 3 / 3) / (2 * q) = b3 - 2 * y * q * b2 := by
  subst eQ3y eq3s eQ2y eq2s
  field_simp
  ring

end SecondAndThirdClusterCoefficientsOf
